import Mathlib

/-!
# Propagator and self-energy of the attractive fermionic one-point model

The one-point model is a fermionic functional integral with space and imaginary time reduced to a single point. Its action is S = −(n↑ + n↓)/g + U n↑n↓, where n↑ and n↓ are the Grassmann densities of the two spins. All quantities are dimensionless. In the theorems, g > 0 is the bare propagator and w = −U > 0 is the magnitude of the attractive interaction U. Gs is the full propagator. Its value Gs = g/(1 + w g²), which follows from the Grassmann integral, is taken as a premise. The Dyson equation 1/Gs = 1/g − Σ then gives the self-energy Σ = −w g. The comments use the coupling u = U g² = −w g², the product s = Gs Σ = −w g Gs, and the expansion variable of the skeleton series, x = U Gs² = −w Gs².
-/

open Real

namespace PropagatorAndSelfEnergyOfThe

/-- The product s = −w g Gs of the full propagator and the self-energy satisfies s(1 + s) = x, where x = −w Gs². -/
theorem propagator_times_self_energy_satisfies_quadratic (g w Gs : ℝ) (hg : 0 < g) (hw : 0 < w) (eGs : Gs = g / (1 + w * g ^ 2)) :
    (-w) * g * Gs * (1 - w * g * Gs) = (-w) * Gs ^ 2 := by
  subst eGs
  field_simp
  ring

/-- At the full propagator of the model, the discriminant 1 + 4x = 1 − 4w Gs² equals the square of (1 + u)/(1 − u), where u = −w g². -/
theorem discriminant_is_perfect_square (g w Gs : ℝ) (hg : 0 < g) (hw : 0 < w) (eGs : Gs = g / (1 + w * g ^ 2)) :
    1 - 4 * w * Gs ^ 2 = ((1 - w * g ^ 2) / (1 + w * g ^ 2)) ^ 2 := by
  subst eGs
  field_simp
  ring

/-- The full propagator and the self-energy Σ = −w g obey 1 + 2 Gs Σ = (1 + u)/(1 − u), where u = −w g². -/
theorem one_add_twice_propagator_times_self_energy_eq (g w Gs : ℝ) (hg : 0 < g) (hw : 0 < w) (eGs : Gs = g / (1 + w * g ^ 2)) :
    1 - 2 * w * g * Gs = (1 - w * g ^ 2) / (1 + w * g ^ 2) := by
  subst eGs
  field_simp
  ring

/-- The partner model, with the same interaction and the bare propagator 1/(w g), has the same full propagator Gs as the model with bare propagator g. -/
theorem partner_model_has_same_full_propagator (g w Gs : ℝ) (hg : 0 < g) (hw : 0 < w) (eGs : Gs = g / (1 + w * g ^ 2)) :
    1 / (w * g) / (1 + w * (1 / (w * g)) ^ 2) = Gs := by
  subst eGs
  field_simp
  ring

/-- At fixed interaction, the derivative of the full propagator g/(1 + w g²) with respect to the bare propagator g is (1 − w g²)/(1 + w g²)². -/
theorem deriv_full_propagator_wrt_bare_propagator (g w : ℝ) (hg : 0 < g) (hw : 0 < w) :
    deriv (fun g ↦ g / (1 + w * g ^ 2)) g = (1 - w * g ^ 2) / (1 + w * g ^ 2) ^ 2 := by
  have hder : HasDerivAt (fun g ↦ g / (1 + w * g ^ 2)) _ g :=
    (hasDerivAt_id' _).fun_div ((((hasDerivAt_id' _).fun_pow 2).const_mul w).const_add 1) (by positivity)
  rw [hder.deriv]
  ring

/-- At the bare propagator 1/√w, where the coupling is u = −1, the full propagator equals 1/(2√w). -/
theorem full_propagator_at_coupling_minus_one (w : ℝ) (hw : 0 < w) :
    1 / √w / (1 + w * (1 / √w) ^ 2) = 1 / (2 * √w) := by
  field_simp
  rw [Real.sq_sqrt (by positivity)]
  ring

end PropagatorAndSelfEnergyOfThe
